import Mathlib

/-!
# Pressure in a model gas and fluctuations across a heat-conducting piston

Two systems exchange energy and volume through a movable, heat-conducting piston; all microstates have equal weight. The entropy S is the logarithm of the density of states (Boltzmann's constant is 1), with 1/T = ∂S/∂E and P/T = ∂S/∂V.

A model gas with energy Es, volume Vs, temperature Ts, molecule number ns, constant-volume heat capacity cs and attraction strength gs is taken to have S = cs·ln(Es + gs/Vs) + ns·ln Vs, so Ts = (Es + gs/Vs)/cs. Its mechanical pressure, the mean force per area, is taken as Pm = ns·(Es + gs/Vs)/((cs + 1)·Vs) − gs/Vs².

For general systems a and b, Ca and Cb are the constant-volume heat capacities, and ua and ub the derivatives ∂E/∂V at fixed temperature. System a gains energy x and volume y from b, measured from the most probable partition.
-/

open Real

namespace PressureInAModelGasAnd

/-- For the model gas with positive energy, volume and parameters, the pressure defined from the entropy, (∂S/∂Vs)/(∂S/∂Es), equals Pm + Ts·∂Pm/∂Es. Here Ts = (Es + gs/Vs)/cs, and the energy derivatives are taken at fixed volume. -/
theorem model_gas_pressure_eq_mechanical_pressure_add_correction (Es Vs cs ns gs : ℝ) (hEs : 0 < Es) (hVs : 0 < Vs) (hcs : 0 < cs) (hns : 0 < ns)
    (hgs : 0 < gs) (hne : deriv (fun Es ↦ cs * log (Es + gs / Vs) + ns * log Vs) Es ≠ 0) :
    deriv (fun Vs ↦ cs * log (Es + gs / Vs) + ns * log Vs) Vs / deriv (fun Es ↦ cs * log (Es + gs / Vs) + ns * log Vs) Es = ns * (Es + gs / Vs) / ((cs + 1) * Vs) - gs / Vs ^ 2 + (Es + gs / Vs) / cs * deriv (fun Es ↦ ns * (Es + gs / Vs) / ((cs + 1) * Vs) - gs / Vs ^ 2) Es := by
  have hder1 : HasDerivAt (fun Vs ↦ cs * log (Es + gs / Vs) + ns * log Vs) _ Vs :=
    (((((hasDerivAt_const _ gs).fun_div (hasDerivAt_id' _) (by positivity)).const_add Es).log (by positivity)).const_mul cs).fun_add (((hasDerivAt_id' _).log (by positivity)).const_mul ns)
  have hder2 : HasDerivAt (fun Es ↦ cs * log (Es + gs / Vs) + ns * log Vs) _ Es :=
    ((((hasDerivAt_id' _).add_const (gs / Vs)).log (by positivity)).const_mul cs).add_const (ns * log Vs)
  have hder3 : HasDerivAt (fun Es ↦ ns * (Es + gs / Vs) / ((cs + 1) * Vs) - gs / Vs ^ 2) _ Es :=
    ((((hasDerivAt_id' _).add_const (gs / Vs)).const_mul ns).div_const ((cs + 1) * Vs)).sub_const (gs / Vs ^ 2)
  rw [hder1.deriv, hder2.deriv, hder3.deriv]
  field_simp
  ring

/-- For positive heat capacities, the sum (x − ua·y)²/Ca + (x − ub·y)²/Cb equals (x − ū·y)²/C* + (ua − ub)²·y²/(Ca + Cb). Here ū = (Cb·ua + Ca·ub)/(Ca + Cb) is a weighted mean of ua and ub, and C* = Ca·Cb/(Ca + Cb) is the combined heat capacity. -/
theorem complete_square_in_energy_transfer (Ca Cb ua ub x y : ℝ) (hCa : 0 < Ca) (hCb : 0 < Cb) :
    (x - ua * y) ^ 2 / Ca + (x - ub * y) ^ 2 / Cb = (x - (Cb * ua + Ca * ub) / (Ca + Cb) * y) ^ 2 / (Ca * Cb / (Ca + Cb)) + (ua - ub) ^ 2 * y ^ 2 / (Ca + Cb) := by
  field_simp
  ring

end PressureInAModelGasAnd
